import Mathlib

/-!
# Electron and hole fluxes recombining at capture centres in a nitride film

Electrons enter a nitride film at x = 0 and move towards +x; holes enter at the opposite contact and move towards −x. The state is steady and both carriers have the same constant speed. Diffusion, emission and generation are left out. Carriers are lost in the film only at centres of uniform density n1: an empty centre captures electrons and a filled one captures holes, both with cross-section s1.

The magnitudes of the electron and hole fluxes are pn and pp. A centre captures at s1 times the relevant flux, and its steady probability of being filled is pn/(pn + pp). The total flux g is independent of position x. The electron share is y, so the electron flux is g·y and the hole flux is g·(1 − y). The shares are equal at the position c.
-/

open Real

namespace ElectronAndHoleFluxesRecombiningAt

/-- For a centre filled with probability pn/(pn + pp), the mean electron capture rate, s1·pn times the probability of being empty, equals s1·pp·pn/(pn + pp), which is its mean hole capture rate. -/
theorem electron_capture_rate_at_steady_occupation (s1 pn pp : ℝ) (hs1 : 0 < s1) (hpn : 0 < pn) (hpp : 0 < pp) :
    s1 * pn * (1 - pn / (pn + pp)) = s1 * pp * pn / (pn + pp) := by
  field_simp
  ring

/-- For positive x and c and the logistic electron share y = 1/(1 + exp(s1·n1·(x − c))), the derivative of the electron flux g·y with respect to x is minus the recombination rate per unit volume. This rate is n1·s1 times the product of the electron and hole fluxes divided by their sum. -/
theorem logistic_electron_flux_satisfies_recombination_equation (x c s1 n1 g y : ℝ) (hx : 0 < x) (hc : 0 < c) (hs1 : 0 < s1) (hn1 : 0 < n1) (hg : 0 < g)
    (hne : g * y + g * (1 - y) ≠ 0) (ey : y = 1 / (1 + exp (s1 * n1 * (x - c)))) :
    deriv (fun x ↦ g * (1 / (1 + exp (s1 * n1 * (x - c))))) x = (-n1) * s1 * (g * y) * (g * (1 - y)) / (g * y + g * (1 - y)) := by
  subst ey
  have hder : HasDerivAt (fun x ↦ g * (1 / (1 + exp (s1 * n1 * (x - c))))) _ x :=
    ((hasDerivAt_const _ 1).fun_div ((((hasDerivAt_id' _).sub_const c).const_mul (s1 * n1)).exp.const_add 1) (by positivity)).const_mul g
  rw [hder.deriv]
  grind

end ElectronAndHoleFluxesRecombiningAt
